import Mathlib

/-!
# Flooding of a packed tower in the laminar-film model

Liquid runs down the vertical, fully wetted packing of a tower as a flat, steady, laminar Newtonian film without wall slip or pressure gradient. Gas rises and drags on its surface with the upward shear stress tau = K·uG²/(eps − H)², where K is constant and uG is the superficial gas velocity. Flooding is the largest uG at fixed liquid flow.

The film has thickness s, and y is the distance from the packing surface. The liquid has viscosity mu and density rho; g0 is the gravitational acceleration. Per unit tower volume, a is the packing area, eps the void volume and H the liquid volume (holdup). uL is the superficial liquid velocity, positive downward, and H03 is the cube of the holdup without gas flow.
-/

open Real

namespace FloodingOfAPackedTowerIn

/-- For the given downward velocity profile in the film, viscosity times the velocity gradient at y equals the weight of the liquid between y and the free surface, per unit packing area, minus the gas shear stress. -/
theorem film_velocity_profile_satisfies_force_balance (y s mu rho g0 tau : ℝ) (hy : 0 < y) (hs : 0 < s) (hmu : 0 < mu) (hrho : 0 < rho)
    (hg0 : 0 < g0) (htau : 0 < tau) :
    mu * deriv (fun y ↦ rho * g0 * (s * y - y ^ 2 / 2) / mu - tau * y / mu) y = rho * g0 * (s - y) - tau := by
  have hder : HasDerivAt (fun y ↦ rho * g0 * (s * y - y ^ 2 / 2) / mu - tau * y / mu) _ y :=
    (((((hasDerivAt_id' _).const_mul s).fun_sub (((hasDerivAt_id' _).fun_pow 2).div_const 2)).const_mul (rho * g0)).div_const mu).fun_sub (((hasDerivAt_id' _).const_mul tau).div_const mu)
  rw [hder.deriv]
  field_simp
  ring

/-- This is the derivative with respect to the holdup H, at fixed liquid velocity, of the expression that the film model gives for K·uG². It contains the factor 2·eps·H03 − H³(3H − eps), whose zero is the flooding condition. -/
theorem deriv_gas_velocity_function_wrt_holdup (mu rho g0 a eps H uL H03 : ℝ) (hmu : 0 < mu) (hrho : 0 < rho) (hg0 : 0 < g0)
    (ha : 0 < a) (heps : 0 < eps) (hH : 0 < H) (huL : 0 < uL)
    (eH03 : H03 = 3 * mu * a ^ 2 * uL / (rho * g0)) :
    deriv (fun H ↦ 2 * rho * g0 / (3 * a) * (eps - H) ^ 2 * (H - 3 * mu * a ^ 2 * uL / (rho * g0) / H ^ 2)) H = 2 * rho * g0 / (3 * a) * (eps - H) / H ^ 3 * (2 * eps * H03 - H ^ 3 * (3 * H - eps)) := by
  subst eH03
  have hder : HasDerivAt (fun H ↦ 2 * rho * g0 / (3 * a) * (eps - H) ^ 2 * (H - 3 * mu * a ^ 2 * uL / (rho * g0) / H ^ 2)) _ H :=
    ((((hasDerivAt_id' _).const_sub eps).fun_pow 2).const_mul (2 * rho * g0 / (3 * a))).fun_mul ((hasDerivAt_id' _).fun_sub ((hasDerivAt_const _ (3 * mu * a ^ 2 * uL / (rho * g0))).fun_div ((hasDerivAt_id' _).fun_pow 2) (by positivity)))
  rw [hder.deriv]
  field_simp
  ring

/-- The derivative of H³(3H − eps), the holdup side of the flooding condition, with respect to H is 3H²(4H − eps). -/
theorem deriv_flooding_condition_lhs_wrt_holdup (eps H : ℝ) (heps : 0 < eps) (hH : 0 < H) :
    deriv (fun H ↦ H ^ 3 * (3 * H - eps)) H = 3 * H ^ 2 * (4 * H - eps) := by
  have hder : HasDerivAt (fun H ↦ H ^ 3 * (3 * H - eps)) _ H :=
    ((hasDerivAt_id' _).fun_pow 3).fun_mul (((hasDerivAt_id' _).const_mul 3).sub_const eps)
  rw [hder.deriv]
  ring

/-- When the liquid velocity is the one for which H satisfies the flooding condition, the expression for K·uG² reduces to rho·g0·H(eps − H)³/(a·eps). -/
theorem gas_velocity_function_at_flooding (mu rho g0 a eps H : ℝ) (hmu : 0 < mu) (hrho : 0 < rho) (hg0 : 0 < g0) (ha : 0 < a)
    (heps : 0 < eps) (hH : 0 < H) :
    2 * rho * g0 / (3 * a) * (eps - H) ^ 2 * (H - 3 * mu * a ^ 2 * (rho * g0 * H ^ 3 * (3 * H - eps) / (6 * mu * a ^ 2 * eps)) / (rho * g0) / H ^ 2) = rho * g0 * H * (eps - H) ^ 3 / (a * eps) := by
  field_simp
  ring

/-- The derivative of H(eps − H)³, the holdup-dependent factor in K·uG² at flooding, with respect to H is (eps − H)²(eps − 4H). -/
theorem deriv_flooding_velocity_factor_wrt_holdup (eps H : ℝ) (heps : 0 < eps) (hH : 0 < H) :
    deriv (fun H ↦ H * (eps - H) ^ 3) H = (eps - H) ^ 2 * (eps - 4 * H) := by
  have hder : HasDerivAt (fun H ↦ H * (eps - H) ^ 3) _ H :=
    (hasDerivAt_id' _).fun_mul (((hasDerivAt_id' _).const_sub eps).fun_pow 3)
  rw [hder.deriv]
  ring

/-- With the flooding shear stress rho·g0·H(eps − H)/(a·eps) and film thickness H/a, the velocity profile gives a downward velocity of rho·g0·H²(2H − eps)/(2·mu·a²·eps) at the free surface. -/
theorem film_surface_velocity_at_flooding (mu rho g0 a eps H : ℝ) (hmu : 0 < mu) (hrho : 0 < rho) (hg0 : 0 < g0) (ha : 0 < a)
    (heps : 0 < eps) (hH : 0 < H) :
    rho * g0 * (H / a * (H / a) - (H / a) ^ 2 / 2) / mu - rho * g0 * H * (eps - H) / (a * eps) * (H / a) / mu = rho * g0 * H ^ 2 * (2 * H - eps) / (2 * mu * a ^ 2 * eps) := by
  field_simp
  ring

end FloodingOfAPackedTowerIn
